import Mathlib

/-!
# Two holes in a filled band: hole energies and the split-off Auger line

An Auger decay leaves two holes on one site of a filled band with one orbital per site. Us is the on-site repulsion and e0 the on-site one-electron energy. p1 and p2 are a site's spin-up and spin-down hole occupations, so its electron occupations are 1 − p1 and 1 − p2. All variables are treated as positive real numbers.

The following is taken as given. If the holes repel only on the core-hole site and Us greatly exceeds the band width, a two-hole state splits off from the continuum. Measured from twice the mean one-hole energy, it lies at Us + 2σ²/Us + 2μ₃/Us² + 2(μ₄ − σ⁴)/Us³ + …, and its spectral weight is this energy's derivative with respect to Us. The central moments σ², μ₃, μ₄ of the one-hole density of states are Ws²/12, 0, Ws⁴/80 for a rectangular band of full width Ws.
-/

open Real

namespace TwoHolesInAFilledBand

/-- Written in hole occupations, the on-site energy of the electrons is the filled-site energy 2·e0 + Us, plus −e0 − Us per hole, plus a hole–hole repulsion Us·p1·p2 with the same Us as for electrons. -/
theorem on_site_energy_in_hole_occupations (e0 Us p1 p2 : ℝ) (he0 : 0 < e0) (hUs : 0 < Us) (hp1 : 0 < p1) (hp2 : 0 < p2) :
    e0 * (1 - p1 + (1 - p2)) + Us * (1 - p1) * (1 - p2) = 2 * e0 + Us + ((-e0) - Us) * (p1 + p2) + Us * p1 * p2 := by
  ring

/-- With the rectangular-band moments σ² = Ws²/12 and μ₄ = Ws⁴/80, the coefficient 2(μ₄ − σ⁴) of 1/Us³ in the split-off energy equals Ws⁴/90. -/
theorem rectangular_band_third_order_energy_coefficient (Ws : ℝ) (hWs : 0 < Ws) :
    2 * (Ws ^ 4 / 80 - (Ws ^ 2 / 12) ^ 2) = Ws ^ 4 / 90 := by
  ring

/-- For the rectangular band, the truncated split-off energy Us + Ws²/(6·Us) + Ws⁴/(90·Us³) has derivative 1 − Ws²/(6·Us²) − Ws⁴/(30·Us⁴) with respect to Us at fixed Ws. This is the expression for the weight of the split-off line through the terms in Ws⁴. -/
theorem deriv_of_truncated_split_off_energy (Us Ws : ℝ) (hUs : 0 < Us) (hWs : 0 < Ws) :
    deriv (fun Us ↦ Us + Ws ^ 2 / (6 * Us) + Ws ^ 4 / (90 * Us ^ 3)) Us = 1 - Ws ^ 2 / (6 * Us ^ 2) - Ws ^ 4 / (30 * Us ^ 4) := by
  have hder : HasDerivAt (fun Us ↦ Us + Ws ^ 2 / (6 * Us) + Ws ^ 4 / (90 * Us ^ 3)) _ Us :=
    ((hasDerivAt_id' _).fun_add ((hasDerivAt_const _ (Ws ^ 2)).fun_div ((hasDerivAt_id' _).const_mul 6) (by positivity))).fun_add ((hasDerivAt_const _ (Ws ^ 4)).fun_div (((hasDerivAt_id' _).fun_pow 3).const_mul 90) (by positivity))
  rw [hder.deriv]
  field_simp
  ring

end TwoHolesInAFilledBand
